import Mathlib

/-!
# Steady oxide skin on silicon nitride during polishing

Water converts silicon nitride into an SiO₂ skin, and an abrasive removes only skin. Water diffuses quasi-steadily through the skin (diffusivity D, outer concentration C) and reacts at the nitride in first order (rate constant k), with N molecules consumed per skin volume. A skin of thickness y then grows at B/(A + 2y), where A = 2D/k and B = 2DC/N. Polishing removes the skin volume R per area and time, so dy/dt = B/(A + 2y) − R. The symbol hss denotes (B/R − A)/2, the steady skin thickness when R < B/A. The symbol b is the oxide volume formed per nitride volume consumed. With uniform densities and all converted silicon staying in the skin until polished off, the nitride under a steady skin recedes at R/b. A, B, R and b are positive.
-/

open Real

namespace SteadyOxideSkinOnSiliconNitride

/-- At the skin thickness hss = (B/R − A)/2, the oxide growth rate B/(A + 2·hss) equals the removal rate R. -/
theorem growth_equals_removal_at_steady_thickness (A B R hss : ℝ) (hA : 0 < A) (hB : 0 < B) (hR : 0 < R) (hne : A + 2 * hss ≠ 0)
    (ehss : hss = (B / R - A) / 2) :
    B / (A + 2 * hss) = R := by
  subst ehss
  grind

/-- The derivative of the net growth rate B/(A + 2y) − R with respect to the skin thickness y, taken at y = hss, is −2R²/B. -/
theorem net_growth_rate_slope_at_steady_thickness (A B R hss : ℝ) (hA : 0 < A) (hB : 0 < B) (hR : 0 < R) (hne : A + 2 * hss ≠ 0)
    (ehss : hss = (B / R - A) / 2) :
    deriv (fun y ↦ B / (A + 2 * y) - R) hss = (-2) * R ^ 2 / B := by
  subst ehss
  have hder : HasDerivAt (fun y ↦ B / (A + 2 * y) - R) _ ((B / R - A) / 2) :=
    ((hasDerivAt_const _ B).fun_div (((hasDerivAt_id' _).const_mul 2).const_add A) (by positivity)).sub_const R
  rw [hder.deriv]
  grind

/-- Inserting the nitride recession rate R/b in place of the oxide removal rate R in the formula for the steady skin thickness gives hss plus an error of (b − 1)B/(2R). -/
theorem thickness_error_from_using_nitride_recession_rate (A B R b hss : ℝ) (hA : 0 < A) (hB : 0 < B) (hR : 0 < R) (hb : 0 < b)
    (ehss : hss = (B / R - A) / 2) :
    (B / (R / b) - A) / 2 - hss = (b - 1) * B / (2 * R) := by
  subst ehss
  field_simp
  ring

end SteadyOxideSkinOnSiliconNitride
